# Damped iteration with summable mixing can stall away from the fixed point

**Question.** My self-consistent-field loop oscillates, so I damp it: each new input is the old input plus a fraction of the difference between output and input. To calm it further, I reduce that fraction at every step. The change from one iteration to the next becomes tiny, and the loop reports convergence. But small steps are just what a shrinking mixing fraction produces, whether or not the density is self-consistent. I suspect that this can go wrong even when the underlying map is a perfect contraction. Is there an explicit example with a proof, and can both the example and the mechanism behind it be stated rigorously and checked by machine?

**Answer.** Yes. A map on the real line that sends everything to its fixed point is enough, and the cause is that the mixing fractions have a finite sum.

## An iteration that stops halfway

Write the damped iteration as
$$x_{n+1}=(1-a_n)\,x_n+a_n F(x_n),$$
where $x_n$ is the input at step $n$, $F$ gives the output, and $a_n$ is the mixing fraction. Take $F(x)=0$ for all real $x$, $x_0=1$ and $a_n=1/(n+2)^2$. The only fixed point is $0$, and an undamped step would reach it at once.

With damping, each step multiplies the iterate by
$$1-\frac{1}{(n+2)^2}=\frac{(n+1)(n+3)}{(n+2)^2}.$$
The claim is that $x_n=\frac{n+2}{2(n+1)}$. This gives $x_0=1$, and if it holds at $n$, then
$$x_{n+1}=\frac{(n+1)(n+3)}{(n+2)^2}\cdot\frac{n+2}{2(n+1)}=\frac{n+3}{2(n+2)},$$
which is the formula at $n+1$. Since
$$x_n=\frac12+\frac{1}{2(n+1)},$$
the iterates tend to $\frac12$. Successive differences therefore tend to $\frac12-\frac12=0$, while uniqueness of limits rules out convergence to $0$.

The first values are
$$1,\quad \tfrac34,\quad \tfrac23,\quad \tfrac58,\quad \tfrac35,$$
with steps $-\frac14,-\frac1{12},-\frac1{24},-\frac1{40}$. At $n=99$ the iterate is $101/200=0.505$ and the next step is $-1/20200\approx-5\times10^{-5}$. A threshold of $10^{-4}$ on the step would accept this point, although the residual $F(x_{99})-x_{99}$ is $-0.505$.

## Why a finite mixing budget leaves an error

Now let $x$ live in any real normed space, and suppose that a point $p$ and a constant $K\ge0$ satisfy
$$\|F(x)-p\|\le K\|x-p\|\quad\text{for all }x.$$
Setting $x=p$ shows that $p$ is a fixed point. Let $x'=(1-a)x+aF(x)$ be the result of one step with $a\ge0$. Then
$$x-p=(x'-p)-a\big[(F(x)-p)-(x-p)\big],$$
and applying the triangle inequality twice gives
$$\|x-p\|\le\|x'-p\|+a(1+K)\|x-p\|.$$
Hence one step leaves at least the fraction $1-(1+K)a$ of the error.

Write $c=1+K$, $e_n=\|x_n-p\|$ and $S_n=\sum_{k=0}^{n-1}a_{k+N}$. Over $n$ steps starting at step $N$,
$$e_{n+N}\ge(1-cS_n)\,e_N.$$
For $n=0$ this is an equality. For the induction step, assume $a_m\ge0$ and $ca_m<1$ for every $m$, so that multiplying by $1-ca_{n+N}$ preserves the inequality, and use
$$(1-ca_{n+N})(1-cS_n)=1-cS_{n+1}+c^2a_{n+N}S_n\ge1-cS_{n+1}.$$

If $\sum_n a_n$ is finite, choose $N$ so that the remaining sum $\sum_{k\ge0}a_{k+N}$ is below $1/(2c)$. Then $e_{n+N}\ge\frac12e_N$ for every $n$. Suppose also that the start is not $p$ itself, $x_0\ne p$. Then $e_N>0$, because each step keeps a positive fraction of the error. The error therefore cannot tend to zero.

## The Lean file

```lean
import Mathlib

open Filter Topology

namespace ShrinkingMixingCounterexample

noncomputable section

variable {E : Type*} [NormedAddCommGroup E] [NormedSpace ℝ E]

/-- Damped self-consistent iteration: step `n` mixes the fraction `a n` of the output
`F x` into the current input `x`. -/
def mixedIterate (F : E → E) (a : ℕ → ℝ) (x0 : E) : ℕ → E
  | 0 => x0
  | n + 1 => (1 - a n) • mixedIterate F a x0 n + a n • F (mixedIterate F a x0 n)

/-- The shrinking mixing parameter `1 / (n + 2)²`. -/
def shrinkingMixing (n : ℕ) : ℝ := 1 / ((n : ℝ) + 2) ^ 2

/-- The damped iterates of the map `F(x) = 0` on the reals, started at `1` with the
shrinking mixing. -/
def stalledIterate : ℕ → ℝ := mixedIterate (fun _ : ℝ => (0 : ℝ)) shrinkingMixing 1

/-- The stalled iterates are `(n + 2) / (2 (n + 1))`. -/
theorem stalledIterate_eq (n : ℕ) :
    stalledIterate n = ((n : ℝ) + 2) / (2 * ((n : ℝ) + 1)) := by
  induction n with
  | zero => norm_num [stalledIterate, mixedIterate]
  | succ n ih =>
    -- for the zero map a step only multiplies by `1 - a n`
    have h : stalledIterate (n + 1) = (1 - shrinkingMixing n) * stalledIterate n := by
      simp [stalledIterate, mixedIterate]
    rw [h, ih, shrinkingMixing]
    push_cast
    field_simp
    ring

/-- The stalled iterates converge to `1/2`. -/
theorem stalledIterate_tendsto : Tendsto stalledIterate atTop (𝓝 (1 / 2)) := by
  have h : Tendsto (fun n : ℕ => (1 / 2 : ℝ) + 1 / 2 * (1 / ((n : ℝ) + 1))) atTop
      (𝓝 (1 / 2 + 1 / 2 * 0)) :=
    (tendsto_one_div_add_atTop_nhds_zero_nat.const_mul (1 / 2 : ℝ)).const_add (1 / 2 : ℝ)
  rw [mul_zero, add_zero] at h
  refine h.congr (fun n => ?_)
  rw [stalledIterate_eq]
  have hn : (n : ℝ) + 1 ≠ 0 := by positivity
  field_simp
  ring

/-- The zero map on the reals is a contraction with constant `0`. Its damped iterates, started at
`1` with mixing `1 / (n + 2)²`, have successive differences tending to zero; they converge to `1/2`
and do not converge to `0`. -/
theorem vanishing_steps_wrong_limit :
    ContractingWith 0 (fun _ : ℝ => (0 : ℝ)) ∧
    Tendsto (fun n => stalledIterate (n + 1) - stalledIterate n) atTop (𝓝 0) ∧
    Tendsto stalledIterate atTop (𝓝 (1 / 2)) ∧
    ¬ Tendsto stalledIterate atTop (𝓝 0) := by
  refine ⟨⟨zero_lt_one, LipschitzWith.const 0⟩, ?_, stalledIterate_tendsto, fun h => ?_⟩
  · have h := (stalledIterate_tendsto.comp (tendsto_add_atTop_nat 1)).sub
      stalledIterate_tendsto
    rw [sub_self] at h
    exact h
  · have h0 := tendsto_nhds_unique stalledIterate_tendsto h
    norm_num at h0

/-- The mixing parameters `1 / (n + 2)²` have a finite sum. -/
theorem shrinkingMixing_summable : Summable shrinkingMixing := by
  have h : Summable (fun n : ℕ => 1 / (n : ℝ) ^ 2) :=
    Real.summable_one_div_nat_pow.mpr (by norm_num)
  refine ((summable_nat_add_iff 2).mpr h).congr (fun n => ?_)
  simp [shrinkingMixing]

/-- One damped step with mixing `a ≥ 0` leaves at least the fraction `1 - (1 + K) a` of the distance
to `p`, if `F` stretches that distance by at most the factor `K`. -/
theorem error_after_step {F : E → E} {p x : E} {K a : ℝ}
    (hF : ‖F x - p‖ ≤ K * ‖x - p‖) (ha : 0 ≤ a) :
    (1 - (1 + K) * a) * ‖x - p‖ ≤ ‖(1 - a) • x + a • F x - p‖ := by
  -- the old error is the new error minus the displacement
  have h : x - p = ((1 - a) • x + a • F x - p) - a • ((F x - p) - (x - p)) := by module
  have h1 := norm_sub_le ((1 - a) • x + a • F x - p) (a • ((F x - p) - (x - p)))
  rw [← h, norm_smul, Real.norm_of_nonneg ha] at h1
  have h2 := norm_sub_le (F x - p) (x - p)
  have h3 : a * ‖(F x - p) - (x - p)‖ ≤ a * ((K + 1) * ‖x - p‖) :=
    mul_le_mul_of_nonneg_left (by linarith) ha
  nlinarith [h1, h3]

/-- Let `K ≥ 0` and suppose that `F` stretches every distance to `p` by at most the factor `K`. If
the mixing parameters are nonnegative and each satisfy `(1 + K) a n < 1`, then `n` damped steps
starting from step `N` leave a distance to `p` of at least `1 - (1 + K) S` times the distance at
step `N`, where `S` is the total mixing spent in those steps. -/
theorem error_after_block {F : E → E} {p x0 : E} {K : ℝ} {a : ℕ → ℝ} (hK : 0 ≤ K)
    (hF : ∀ x, ‖F x - p‖ ≤ K * ‖x - p‖) (ha : ∀ n, 0 ≤ a n)
    (ha1 : ∀ n, (1 + K) * a n < 1) (N n : ℕ) :
    (1 - (1 + K) * ∑ k ∈ Finset.range n, a (k + N)) * ‖mixedIterate F a x0 N - p‖
      ≤ ‖mixedIterate F a x0 (n + N) - p‖ := by
  induction n with
  | zero => simp
  | succ n ih =>
    have e : n + 1 + N = (n + N) + 1 := by omega
    rw [e, Finset.sum_range_succ]
    refine le_trans ?_ (error_after_step (hF (mixedIterate F a x0 (n + N))) (ha (n + N)))
    have hS : 0 ≤ ∑ k ∈ Finset.range n, a (k + N) := Finset.sum_nonneg (fun k _ => ha _)
    have hK1 : 0 ≤ 1 + K := by linarith
    have h1 := mul_le_mul_of_nonneg_left ih (sub_nonneg.mpr (ha1 (n + N)).le)
    -- the product of the two losses only helps
    have h2 := mul_nonneg (mul_nonneg (mul_nonneg hK1 hS) (mul_nonneg hK1 (ha (n + N))))
      (norm_nonneg (mixedIterate F a x0 N - p))
    nlinarith [h1, h2]

/-- Let `K ≥ 0` and suppose that `F` stretches every distance to `p` by at most the factor `K`. If
the mixing parameters are nonnegative, have a finite sum and each satisfy `(1 + K) a n < 1`, the
damped iteration started away from `p` does not converge to `p`. -/
theorem not_tendsto_of_summable_mixing {F : E → E} {p x0 : E} {K : ℝ} {a : ℕ → ℝ}
    (hK : 0 ≤ K) (hF : ∀ x, ‖F x - p‖ ≤ K * ‖x - p‖) (ha : ∀ n, 0 ≤ a n)
    (ha1 : ∀ n, (1 + K) * a n < 1) (hs : Summable a) (hx : x0 ≠ p) :
    ¬ Tendsto (mixedIterate F a x0) atTop (𝓝 p) := by
  intro h
  -- the fixed point is never hit in finitely many steps
  have hpos : ∀ n, 0 < ‖mixedIterate F a x0 n - p‖ := by
    intro n
    induction n with
    | zero => exact norm_pos_iff.mpr (sub_ne_zero.mpr hx)
    | succ n ih =>
      exact lt_of_lt_of_le (mul_pos (sub_pos.mpr (ha1 n)) ih)
        (error_after_step (hF _) (ha n))
  -- choose a tail that can remove at most half of the remaining error
  have hc : (0 : ℝ) < 1 / (2 * (1 + K)) := by positivity
  obtain ⟨N, hN⟩ := ((tendsto_sum_nat_add a).eventually_lt_const hc).exists
  rw [lt_div_iff₀ (by positivity)] at hN
  have hlow : ∀ n, 1 / 2 * ‖mixedIterate F a x0 N - p‖
      ≤ ‖mixedIterate F a x0 (n + N) - p‖ := by
    intro n
    refine le_trans ?_ (error_after_block hK hF ha ha1 N n)
    have hsum := ((summable_nat_add_iff N).mpr hs).sum_le_tsum (Finset.range n)
      (fun k _ => ha (k + N))
    have hmul := mul_le_mul_of_nonneg_left hsum (by linarith : 0 ≤ 1 + K)
    exact mul_le_mul_of_nonneg_right (by linarith) (norm_nonneg _)
  have hlim := (tendsto_iff_norm_sub_tendsto_zero.mp h).comp (tendsto_add_atTop_nat N)
  have hle := ge_of_tendsto' hlim hlow
  linarith [hpos N]

end

end ShrinkingMixingCounterexample
```

```lean
#print axioms ShrinkingMixingCounterexample.vanishing_steps_wrong_limit
-- 'ShrinkingMixingCounterexample.vanishing_steps_wrong_limit' depends on axioms: [propext, Classical.choice, Quot.sound]
#print axioms ShrinkingMixingCounterexample.shrinkingMixing_summable
-- 'ShrinkingMixingCounterexample.shrinkingMixing_summable' depends on axioms: [propext, Classical.choice, Quot.sound]
#print axioms ShrinkingMixingCounterexample.not_tendsto_of_summable_mixing
-- 'ShrinkingMixingCounterexample.not_tendsto_of_summable_mixing' depends on axioms: [propext, Classical.choice, Quot.sound]
```

## What the theorems say

`mixedIterate F a x0` is the recursion above, with `a n` used in the step from `n` to `n + 1`. The type `E` is a real normed space, whose vectors may represent densities, potentials or density-matrix coefficients; neither finite dimension nor completeness is required. Physical densities form only a subset of such a space, whereas the theorems take `F` to be defined on all of it. The symbol `•` multiplies a vector by a real number. `stalledIterate` is this same recursion specialised to the zero map, the start `1` and `shrinkingMixing`.

`vanishing_steps_wrong_limit` makes four statements together: the zero map is a contraction with constant $0$, successive differences tend to zero, the iterates tend to $1/2$, and they do not tend to $0$. In Lean, `Tendsto f atTop (𝓝 L)` means that `f n` approaches `L` as `n` grows.

`not_tendsto_of_summable_mixing` is the general result. Its hypotheses have the following physical content:

- `hF` bounds how strongly the output error responds to the input error. It is assumed on the whole space, and $K$ need not be below $1$. For an actual SCF map, such a bound would have to be established separately.
- `ha` makes the mixing fractions nonnegative, and `hs` gives them a finite sum.
- `ha1` keeps every step too small to remove the whole error. Without it, the zero map with $a_0=1$ would land on the fixed point in one step.
- `hx` says that the start differs from `p`. If $K\ge1$, the map may have other fixed points, and the start may be one of them; the conclusion concerns `p` alone.

The conclusion is that the iterates do not converge to `p`. It does not say that they converge elsewhere; the limit $1/2$ belongs to the example. The theorem covers linear mixing with prescribed fractions, not schemes that combine several earlier iterates.

For SCF practice, this one-variable example shows that a small change between damped iterations is not by itself evidence of self-consistency. Since $x_{n+1}-x_n=a_n(F(x_n)-x_n)$, the residual $F(x_n)-x_n$ is the quantity to inspect, free of the factor $a_n$.

## How the proof follows the algebra

`stalledIterate_eq` is the induction for the closed form: `h` reduces a step to multiplication by `1 - shrinkingMixing n`, and `field_simp` with `ring` checks the fractions. `stalledIterate_tendsto` uses the form $\frac12+\frac12\cdot\frac1{n+1}$. In the combined theorem, the differences are handled by subtracting the limit of the sequence from that of its shifted copy, and `tendsto_nhds_unique` turns convergence to $0$ into the false equation $\frac12=0$.

`shrinkingMixing_summable` shifts the convergent series $\sum 1/n^2$ by two places. This places the example within the general mechanism, with $K=0$ and $a_n\le\frac14$, although its wrong limit is proved directly.

`error_after_step` is the one-step estimate. The tactic `module` verifies the vector identity, and `norm_sub_le` supplies both triangle inequalities. `error_after_block` is the induction over steps; its `h2` says that the product $c^2a_{n+N}S_n$, multiplied by the error $e_N$ at step `N`, is nonnegative.

In the final theorem, `hpos` shows that the error never vanishes at a finite step, and `hlow` that half of the error at step `N` survives. If the iterates converged to `p`, `ge_of_tendsto'` would carry this lower bound to the limit and give $\frac12e_N\le0$, contradicting `hpos N`.

## The tail lemma that selects the step

The argument turns on `tendsto_sum_nat_add`, which says that the tail $\sum_{k\ge0}a_{k+N}$ tends to zero as $N\to\infty$. From it, `eventually_lt_const` obtains that the tail is eventually below the positive number `1 / (2 * (1 + K))`, and `.exists` extracts one suitable `N`.

This lemma does not ask for summability, because Mathlib assigns the value zero to the infinite sum of a non-summable real sequence. The hypothesis `hs` enters afterwards, through `sum_le_tsum`: for a summable nonnegative sequence, every finite sum is bounded by the infinite one. That inequality turns a small tail into a limit on how much error all later steps can remove.
